import Mathlib

/-!
# Halide transport from an etched binary alloy

An alloy of metals A and B is etched by a halogen, and each metal leaves as a halide vapour. The fraction of B atoms among the metal atoms is y. The vapour crosses a gas layer of uniform temperature by drift and diffusion, in a steady state and without reactions in the gas. At the outer edge of the layer the halide density is zero.

For either halide, z is the distance from the receding surface into the gas, L the thickness of the gas layer, D the diffusion coefficient, and u the drift velocity, taken here as positive, that is, away from the surface. J is the flux of halide molecules away from the surface, per area and time, and prof is the number density of the halide at z.
-/

open Real

namespace HalideTransportFromAnEtchedBinary

/-- The ratio y/(1 − y) of B atoms to A atoms in the alloy has the derivative 1/(1 − y)² with respect to the solute fraction y. -/
theorem deriv_solute_to_host_ratio (y : ℝ) (hy : 0 < y) (hne : 1 - y ≠ 0) (hne1 : (1 - y) ^ 2 ≠ 0) :
    deriv (fun y ↦ y / (1 - y)) y = 1 / (1 - y) ^ 2 := by
  have hder : HasDerivAt (fun y ↦ y / (1 - y)) _ y :=
    (hasDerivAt_id' _).fun_div ((hasDerivAt_id' _).const_sub 1) hne
  rw [hder.deriv]
  ring

/-- For the density profile (J/u)[1 − exp(u(z − L)/D)], the drift flux and the diffusion flux add up to J at every distance z from the surface. -/
theorem density_profile_satisfies_drift_diffusion_flux (z u D L J prof : ℝ) (hz : 0 < z) (hu : 0 < u) (hD : 0 < D) (hL : 0 < L) (hJ : 0 < J)
    (eprof : prof = J / u * (1 - exp (u * (z - L) / D))) :
    u * prof - D * deriv (fun z ↦ J / u * (1 - exp (u * (z - L) / D))) z = J := by
  subst eprof
  have hder : HasDerivAt (fun z ↦ J / u * (1 - exp (u * (z - L) / D))) _ z :=
    (((((hasDerivAt_id' _).sub_const L).const_mul u).div_const D).exp.const_sub 1).const_mul (J / u)
  rw [hder.deriv]
  field_simp
  ring

/-- The halide density given by this profile is zero at the outer edge of the gas layer, z = L. -/
theorem density_profile_zero_at_outer_edge (u D L J : ℝ) (hu : 0 < u) (hD : 0 < D) (hL : 0 < L) (hJ : 0 < J) :
    J / u * (1 - exp (u * (L - L) / D)) = 0 := by
  norm_num

/-- The slope of the halide density profile with respect to the distance z is −(J/D) exp(u(z − L)/D). -/
theorem density_profile_slope (z u D L J : ℝ) (hz : 0 < z) (hu : 0 < u) (hD : 0 < D) (hL : 0 < L) (hJ : 0 < J) :
    deriv (fun z ↦ J / u * (1 - exp (u * (z - L) / D))) z = (-J) / D * exp (u * (z - L) / D) := by
  have hder : HasDerivAt (fun z ↦ J / u * (1 - exp (u * (z - L) / D))) _ z :=
    (((((hasDerivAt_id' _).sub_const L).const_mul u).div_const D).exp.const_sub 1).const_mul (J / u)
  rw [hder.deriv]
  field_simp

end HalideTransportFromAnEtchedBinary
